import Mathlib

/-!
# Radiative decay rate of a free quantum-well exciton

A free exciton with zero in-plane momentum in a thin quantum well of area A has the total transition dipole Dm·√A. It decays by emitting photons along the two directions normal to the well. The premises are Fermi's golden rule, the squared coupling Dm²·hb·w/(2·e0·n²·Lz) to one photon mode polarised along the dipole, and the density n·Lz/(π·hb·cl) of such modes per unit energy, both directions together. Here w is the angular frequency of the exciton and its light, n the refractive index of the background, taken without dispersion, and Lz the length of the quantisation box normal to the well. The constants are hb, the reduced Planck constant ℏ, e0, the vacuum permittivity, and cl, the speed of light in vacuum. The amplitude decays at half the rate of the population.
-/

open Real

namespace RadiativeDecayRateOfAFree

/-- The golden-rule product of 2π/ℏ, the squared photon coupling and the density of photon modes equals Dm²·w/(e0·n·hb·cl), the population decay rate of the exciton. -/
theorem golden_rule_population_decay_rate (Dm w n Lz hb e0 cl : ℝ) (hDm : 0 < Dm) (hw : 0 < w) (hn : 0 < n) (hLz : 0 < Lz)
    (hhb : 0 < hb) (he0 : 0 < e0) (hcl : 0 < cl) :
    2 * π / hb * (Dm ^ 2 * hb * w / (2 * e0 * n ^ 2 * Lz)) * (n * Lz / (π * hb * cl)) = Dm ^ 2 * w / (e0 * n * hb * cl) := by
  field_simp

/-- For the population decay rate Dm²·w/(e0·n·hb·cl), ℏ times the amplitude decay rate, divided by the light wavenumber n·w/cl, equals Dm²/(2·e0·n²). -/
theorem hbar_amplitude_decay_rate_div_wavenumber (Dm w n hb e0 cl : ℝ) (hDm : 0 < Dm) (hw : 0 < w) (hn : 0 < n) (hhb : 0 < hb)
    (he0 : 0 < e0) (hcl : 0 < cl) :
    hb * (Dm ^ 2 * w / (e0 * n * hb * cl)) / 2 / (n * w / cl) = Dm ^ 2 / (2 * e0 * n ^ 2) := by
  field_simp

end RadiativeDecayRateOfAFree
